import Mathlib

/-!
# DRAM row activations between refreshes and the disturbance of a victim row

In a DRAM bank, activations of other rows disturb a victim row until it is refreshed. Successive activations start at least one row cycle time a apart. Refresh commands are due at intervals w, and each blocks the bank for a time b. The victim is refreshed by every m-th command, so its nominal refresh window is m·w. Commands are never early, but may be postponed by up to q intervals. The activation estimates here are the free time between two refreshes of the victim divided by a, without rounding.

In a model of two neighbours that receive n₁ and n₂ activations, the disturbance of the victim is D = (n₁ + n₂)/H₁ + g·n₁·n₂/H₁², and a bit flips when D reaches 1. H₁ is the threshold for one activated neighbour alone, and g is the dimensionless coefficient of the joint term.
-/

open Real

namespace DramRowActivationsBetweenRefreshesAnd

/-- The activation estimate for the longest free time allowed by postponement exceeds the estimate for strictly periodic refresh by q·w/a. -/
theorem activation_estimate_increase_from_postponed_refresh (m q w a b : ℝ) (hm : 0 < m) (hq : 0 < q) (hw : 0 < w) (ha : 0 < a) (hb : 0 < b) :
    ((m + q) * w - m * b) / a - m * w / a * (1 - b / w) = q * w / a := by
  field_simp
  ring

/-- When the activations are split equally between the two neighbours and their total is 2/(1 + √(1 + g)) times the single-neighbour threshold H₁, the disturbance equals 1. -/
theorem equal_split_disturbance_eq_one_at_threshold (g : ℝ) (hg : 0 < g) :
    2 / (1 + √(1 + g)) + g / 4 * (2 / (1 + √(1 + g))) ^ 2 = 1 := by
  grind

end DramRowActivationsBetweenRefreshesAnd
